import Mathlib

/-!
# Conductivity of n-type silicon under uniaxial stress: electron transfer among valleys

A stress along the cubic axis x of n-type silicon raises the two x valleys by u, in units of k_BT, relative to the other four. The premises are Boltzmann statistics, equal valley densities of states, fixed electron density n, and stress-independent valley masses and mobilities.

r = μ_t/μ_l is the ratio of mobilities across and along a valley's long axis. fx and fy are the fractions of electrons in the x pair and the y pair. In units of qnμ_l (q the elementary charge), s0 is the unstressed conductivity, and sL and sT are the stressed conductivities along x and y. The abbreviations are g = (r − 1)/(2r + 1) and phi = 2(1 − exp(−u))/(2 + exp(−u)). In the last theorem, p is the zero-stress electron fraction of any group of valleys raised by u relative to the rest.
-/

open Real

namespace ConductivityOfNTypeSiliconUnder

/-- With the fraction fx = exp(−u)/(exp(−u) + 2) of the electrons in the x pair, the conductivity along the stress divided by the unstressed conductivity is 1 + g·phi, for every valley splitting u. -/
theorem longitudinal_conductivity_ratio (r u g phi s0 fx sL : ℝ) (hr : 0 < r) (eg : g = (r - 1) / (2 * r + 1))
    (ephi : phi = 2 * (1 - exp (-u)) / (2 + exp (-u))) (es0 : s0 = (1 + 2 * r) / 3)
    (efx : fx = exp (-u) / (exp (-u) + 2)) (esL : sL = fx + (1 - fx) * r) :
    sL / s0 = 1 + g * phi := by
  subst esL efx es0 ephi eg
  field_simp
  ring

/-- With the fraction fy = (1 − fx)/2 of the electrons in the y pair, the conductivity across the stress divided by the unstressed conductivity is 1 − g·phi/2, for every valley splitting u. -/
theorem transverse_conductivity_ratio (r u g phi s0 fx fy sT : ℝ) (hr : 0 < r) (eg : g = (r - 1) / (2 * r + 1))
    (ephi : phi = 2 * (1 - exp (-u)) / (2 + exp (-u))) (es0 : s0 = (1 + 2 * r) / 3)
    (efx : fx = exp (-u) / (exp (-u) + 2)) (efy : fy = (1 - fx) / 2)
    (esT : sT = fy + (1 - fy) * r) :
    sT / s0 = 1 - g * phi / 2 := by
  subst esT efy efx es0 ephi eg
  field_simp
  ring

/-- The Boltzmann fraction p·exp(−u)/(p·exp(−u) + 1 − p) of electrons in a group of valleys raised by u has the derivative −p(1 − p) with respect to u at u = 0. -/
theorem valley_fraction_slope_at_zero_splitting (p : ℝ) (hp : 0 < p) (hne : p * exp (-0) + 1 - p ≠ 0) :
    deriv (fun u ↦ p * exp (-u) / (p * exp (-u) + 1 - p)) 0 = (-p) * (1 - p) := by
  have hder : HasDerivAt (fun u ↦ p * exp (-u) / (p * exp (-u) + 1 - p)) _ 0 :=
    ((hasDerivAt_id' _).fun_neg.exp.const_mul p).fun_div ((((hasDerivAt_id' _).fun_neg.exp.const_mul p).add_const 1).sub_const p) (by positivity)
  rw [hder.deriv]
  simp
  ring

end ConductivityOfNTypeSiliconUnder
